import Mathlib

/-!
# Labelled oxygen crossing an oxide film with lattice exchange

Oxygen from ¹⁸O₂ gas diffuses steadily, without drift, through a uniform oxide film to an interface, swapping with lattice atoms; both isotopes behave alike. Mobile oxygen at the surface is fully labelled, with fixed concentration c₀.

In the exchange balance, a and q are the total and labelled mobile concentrations, and z is the lattice's labelled fraction. Elsewhere the lattice is taken as unlabelled.

In the thickness sensitivity, a is the film thickness, p the diffusivity and q the exchange rate per mobile atom.

In the profiles, x is depth divided by thickness (0 at the surface, 1 at the interface), and v = thickness·√(exchange rate/diffusivity). The interface is either a perfect sink, with labelled mobile concentration c₀·sinh(v(1−x))/sinh v, or a weak sink absorbing each isotope with flux equal to a transfer velocity times its concentration; then g = transfer velocity·thickness/diffusivity.
-/

open Real

namespace LabelledOxygenCrossingAnOxideFilm

/-- Per unit exchange rate, the label leaving the mobile pool, q(1 − z), minus the label returning from the lattice, (a − q)z, equals q − az. -/
theorem exchange_balance_net_label_loss (z a q : ℝ) (hz : 0 < z) (ha : 0 < a) (hq : 0 < q) :
    q * (1 - z) - (a - q) * z = q - a * z := by
  ring

/-- The perfect-sink label profile sinh(v(1 − x))/sinh v, in units of c₀, equals 1 at the gas surface x = 0. -/
theorem perfect_sink_label_profile_is_one_at_surface (v : ℝ) (hv : 0 < v) :
    sinh (v * (1 - 0)) / sinh v = 1 := by
  field_simp
  ring

/-- Minus the slope of the perfect-sink label profile at the interface x = 1, which is the labelled fraction of the arriving oxygen, equals v/sinh v. -/
theorem perfect_sink_label_slope_at_interface (v : ℝ) (hv : 0 < v) :
    -deriv (fun x ↦ sinh (v * (1 - x)) / sinh v) 1 = v / sinh v := by
  have hder : HasDerivAt (fun x ↦ sinh (v * (1 - x)) / sinh v) _ 1 :=
    (((hasDerivAt_id' _).const_sub 1).const_mul v).sinh.div_const (sinh v)
  rw [hder.deriv]
  simp
  ring

/-- For the labelled flux into a perfect sink divided by c₀, √(pq)/sinh v with v = a√(q/p), the derivative of its logarithm with respect to the logarithm of the thickness a, at fixed p and q, is −(1 + S), where S = v/tanh v − 1. -/
theorem thickness_sensitivity_of_labelled_flux (a p q : ℝ) (ha : 0 < a) (hp : 0 < p) (hq : 0 < q) :
    a * deriv (fun a ↦ log (√(p * q) / sinh (a * √(q / p)))) a = -(1 + (a * √(q / p) / tanh (a * √(q / p)) - 1)) := by
  have hder : HasDerivAt (fun a ↦ log (√(p * q) / sinh (a * √(q / p)))) _ a :=
    ((hasDerivAt_const _ (√(p * q))).fun_div ((hasDerivAt_id' _).mul_const (√(q / p))).sinh (by positivity)).log (by positivity)
  rw [hder.deriv]
  simp only [Real.sinh_eq, Real.cosh_eq, Real.tanh_eq_sinh_div_cosh]
  field_simp
  ring

/-- For the total mobile oxygen profile 1 − gx/(1 + g), in units of c₀, minus the slope at any x > 0 equals g times the value at the interface x = 1. -/
theorem weak_sink_total_profile_meets_uptake_condition (x g : ℝ) (hx : 0 < x) (hg : 0 < g) :
    -deriv (fun x ↦ 1 - g * x / (1 + g)) x = g * (1 - g * 1 / (1 + g)) := by
  have hder : HasDerivAt (fun x ↦ 1 - g * x / (1 + g)) _ x :=
    (((hasDerivAt_id' _).const_mul g).div_const (1 + g)).const_sub 1
  rw [hder.deriv]
  field_simp
  ring

/-- The unnormalised label profile cosh(v(1 − x)) + (g/v)·sinh(v(1 − x)) satisfies the weak-sink boundary condition: at the interface x = 1, minus its slope equals g times its value. -/
theorem weak_sink_label_profile_meets_uptake_condition (v g : ℝ) (hv : 0 < v) (hg : 0 < g) :
    -deriv (fun x ↦ cosh (v * (1 - x)) + g / v * sinh (v * (1 - x))) 1 = g * (cosh (v * (1 - 1)) + g / v * sinh (v * (1 - 1))) := by
  have hder : HasDerivAt (fun x ↦ cosh (v * (1 - x)) + g / v * sinh (v * (1 - x))) _ 1 :=
    (((hasDerivAt_id' _).const_sub 1).const_mul v).cosh.fun_add ((((hasDerivAt_id' _).const_sub 1).const_mul v).sinh.const_mul (g / v))
  rw [hder.deriv]
  simp only [Real.sinh_eq, Real.cosh_eq, Real.tanh_eq_sinh_div_cosh]
  field_simp
  ring

end LabelledOxygenCrossingAnOxideFilm
